import Mathlib

/-!
# Electric field in a uniformly charged gate oxide at flat band

An Al₂O₃ gate oxide on GaN carries a uniform bulk charge and a sheet charge at its GaN interface. At flat band the field in the GaN is zero. Gauss's law, applied between a position x in the oxide and the GaN, then gives the oxide field −(Q + r·(t − x))/ep, counted positive from the gate towards the GaN. This expression is the premise of the theorems. Here x is the distance from the gate, t the oxide thickness, ep the permittivity of the oxide, r its charge per volume, and Q the net sheet charge per area at the GaN interface, polarization charge included.
-/

open Real

namespace ElectricFieldInAUniformlyCharged

/-- The derivative of the oxide field with respect to the distance x from the gate is the bulk charge density divided by the permittivity, r/ep. -/
theorem deriv_oxide_field_eq_charge_density_div_permittivity (x t ep Q r : ℝ) (hx : 0 < x) (ht : 0 < t) (hep : 0 < ep) :
    deriv (fun x ↦ (-(Q + r * (t - x))) / ep) x = r / ep := by
  have hder : HasDerivAt (fun x ↦ (-(Q + r * (t - x))) / ep) _ x :=
    ((((hasDerivAt_id' _).const_sub t).const_mul r).const_add Q).fun_neg.div_const ep
  rw [hder.deriv]
  ring

/-- At the GaN interface, x = t, the expression for the oxide field reduces to −Q/ep, the term of the interface sheet charge alone. -/
theorem oxide_field_at_gan_interface (t ep Q r : ℝ) (ht : 0 < t) (hep : 0 < ep) :
    (-(Q + r * (t - t))) / ep = (-Q) / ep := by
  ring

end ElectricFieldInAUniformlyCharged
